import Mathlib

/-!
# Copper Loss in Flattening a Step by Polishing with Static Etching

A copper film has a raised and a recessed surface, separated by a step of initial height H. The polishing pad touches only the raised surface until the step is gone, while slurry etches the recess. The constant r is the total rate of thickness loss under pad and slurry, dissolution included; the constant s is the static rate, without pad contact. For s < r, the step closes after the time H/(r − s), with a raised loss H/(1 − s/r) and a recessed loss H·s/(r − s), both as thicknesses.

A faulty estimate counts dissolution twice by letting the raised surface sink at r + s. It gives the time H/r, the raised loss H·(1 + s/r) and the recessed loss H·s/r. The symbol a is the raised fraction of the wafer area.
-/

open Real

namespace CopperLossInFlatteningAStep

/-- When the static rate equals the total polishing rate, the double-counting formula for the raised loss gives twice the initial step height. -/
theorem double_counted_raised_loss_at_equal_rates (H r : ℝ) (hH : 0 < H) (hr : 0 < r) :
    H * (1 + r / r) = 2 * H := by
  field_simp
  ring

/-- The correct raised loss minus its double-counting estimate equals H·s²/(r·(r − s)). -/
theorem raised_loss_sub_double_counted_estimate (H s r : ℝ) (hH : 0 < H) (hs : 0 < s) (hr : 0 < r) (hne : 1 - s / r ≠ 0)
    (hne1 : r * (r - s) ≠ 0) :
    H / (1 - s / r) - H * (1 + s / r) = H * s ^ 2 / (r * (r - s)) := by
  grind

/-- The correct recessed loss minus its double-counting estimate equals H·s²/(r·(r − s)). -/
theorem recessed_loss_sub_double_counted_estimate (H s r : ℝ) (hH : 0 < H) (hs : 0 < s) (hr : 0 < r) (hne : r - s ≠ 0)
    (hne1 : r * (r - s) ≠ 0) :
    H * s / (r - s) - H * s / r = H * s ^ 2 / (r * (r - s)) := by
  field_simp
  ring

/-- The relative error of the double-counting estimate of the flattening time is −s/r. -/
theorem relative_error_of_flattening_time (H s r : ℝ) (hH : 0 < H) (hs : 0 < s) (hr : 0 < r) (hne : H / (r - s) ≠ 0)
    (hne1 : r - s ≠ 0) :
    (H / r - H / (r - s)) / (H / (r - s)) = (-s) / r := by
  field_simp
  ring

/-- The relative error of the double-counting estimate of the raised loss is −s²/r². -/
theorem relative_error_of_raised_loss (H s r : ℝ) (hH : 0 < H) (hs : 0 < s) (hr : 0 < r) (hne : H / (1 - s / r) ≠ 0)
    (hne1 : 1 - s / r ≠ 0) :
    H * (1 + s / r) / (H / (1 - s / r)) - 1 = (-s ^ 2) / r ^ 2 := by
  field_simp
  ring

/-- The relative error of the double-counting estimate of the recessed loss is −s/r. -/
theorem relative_error_of_recessed_loss (H s r : ℝ) (hH : 0 < H) (hs : 0 < s) (hr : 0 < r) (hne : H * s / (r - s) ≠ 0)
    (hne1 : r - s ≠ 0) :
    H * s / r / (H * s / (r - s)) - 1 = (-s) / r := by
  field_simp
  ring

/-- The average of the correct raised and recessed losses, weighted by their area fractions a and 1 − a, equals a·H plus the recessed loss. -/
theorem area_averaged_copper_loss (H a s r : ℝ) (hH : 0 < H) (ha : 0 < a) (hs : 0 < s) (hr : 0 < r) (hne : 1 - s / r ≠ 0)
    (hne1 : r - s ≠ 0) :
    a * H / (1 - s / r) + (1 - a) * H * s / (r - s) = a * H + H * s / (r - s) := by
  field_simp
  ring

end CopperLossInFlatteningAStep
